import Mathlib

/-!
# Pair amplitudes at large momentum and cutoff extrapolation for F12 geminals in jellium

An electron pair in jellium (atomic units, kinetic energy as zeroth-order Hamiltonian) scatters from relative momentum k to p, without Pauli blocking, with first-order amplitude t = −4π/[q²(p²−k²)]. Here q² = p²−2pkx+k², and x is the cosine of the angle between the momenta. Further, z = 1/p, Qm = q²/p² and Wz = (p²−k²)/p²; tv is a value of t, and tau is a trial amplitude.

Above a momentum cutoff Pc, amplitudes are fixed to a multiple of a geminal amplitude g, either −8π/[q²(q²+ga²)] (Yukawa–Coulomb) or −8π/(q²+ga²)² (Slater), where ga is the correlation factor's exponent γ. The even parts t₊ and g₊, belonging to singlets, are averages over x and −x.

The cutoff's energy error D obeys PcⁿD = Av + Gs/Pc² + O(Pc⁻⁴), where n is its leading decay exponent and Av, Gs are constants.
-/

open Real

namespace PairAmplitudesAtLargeMomentumAnd

/-- Apart from the weight p² − k², the Hylleraas integrand at a trial amplitude tau exceeds its value at the first-order amplitude tv by (tau − tv)². -/
theorem hylleraas_integrand_excess_is_square (tau tv : ℝ) :
    tau ^ 2 - 2 * tau * tv - (tv ^ 2 - 2 * tv * tv) = (tau - tv) ^ 2 := by
  ring

/-- For positive k, z and x and nonzero denominators, p⁴t at p = 1/z equals −4π/(Qm·Wz), with Qm = 1 − 2kxz + k²z² and Wz = 1 − k²z². -/
theorem scaled_amplitude_in_inverse_momentum (k z x Qm Wz : ℝ) (hk : 0 < k) (hz : 0 < z) (hx : 0 < x)
    (hne : ((1 / z) ^ 2 - 2 * (1 / z) * k * x + k ^ 2) * ((1 / z) ^ 2 - k ^ 2) ≠ 0)
    (hne1 : Qm * Wz ≠ 0) (eQm : Qm = 1 - 2 * k * x * z + k ^ 2 * z ^ 2)
    (eWz : Wz = 1 - k ^ 2 * z ^ 2) :
    (-4) * π * (1 / z) ^ 4 / (((1 / z) ^ 2 - 2 * (1 / z) * k * x + k ^ 2) * ((1 / z) ^ 2 - k ^ 2)) = (-4) * π / (Qm * Wz) := by
  subst eWz eQm
  field_simp

/-- The expression for p⁴t₊ in terms of z = 1/p takes the value −4π at z = 0. -/
theorem scaled_even_amplitude_at_zero_inverse_momentum (k x : ℝ) (hk : 0 < k) (hx : 0 < x) (hne : 1 - k ^ 2 * 0 ^ 2 ≠ 0)
    (hne1 : 1 - 2 * k * x * 0 + k ^ 2 * 0 ^ 2 ≠ 0)
    (hne2 : 1 + 2 * k * x * 0 + k ^ 2 * 0 ^ 2 ≠ 0) :
    (-2) * π * (1 / (1 - 2 * k * x * 0 + k ^ 2 * 0 ^ 2) + 1 / (1 + 2 * k * x * 0 + k ^ 2 * 0 ^ 2)) / (1 - k ^ 2 * 0 ^ 2) = (-4) * π := by
  ring

/-- For the Yukawa–Coulomb factor, the expression for p⁴g₊ in terms of z = 1/p takes the value −8π at z = 0. -/
theorem scaled_even_yukawa_coulomb_amplitude_at_zero_inverse_momentum (ga k x : ℝ) (hga : 0 < ga) (hk : 0 < k) (hx : 0 < x)
    (hne : (1 - 2 * k * x * 0 + k ^ 2 * 0 ^ 2) * (1 - 2 * k * x * 0 + k ^ 2 * 0 ^ 2 + ga ^ 2 * 0 ^ 2) ≠ 0)
    (hne1 : (1 + 2 * k * x * 0 + k ^ 2 * 0 ^ 2) * (1 + 2 * k * x * 0 + k ^ 2 * 0 ^ 2 + ga ^ 2 * 0 ^ 2) ≠ 0) :
    (-4) * π * (1 / ((1 - 2 * k * x * 0 + k ^ 2 * 0 ^ 2) * (1 - 2 * k * x * 0 + k ^ 2 * 0 ^ 2 + ga ^ 2 * 0 ^ 2)) + 1 / ((1 + 2 * k * x * 0 + k ^ 2 * 0 ^ 2) * (1 + 2 * k * x * 0 + k ^ 2 * 0 ^ 2 + ga ^ 2 * 0 ^ 2))) = (-8) * π := by
  ring

/-- For the Slater factor, the expression for p⁴g₊ in terms of z = 1/p takes the value −8π at z = 0. -/
theorem scaled_even_slater_amplitude_at_zero_inverse_momentum (ga k x : ℝ) (hga : 0 < ga) (hk : 0 < k) (hx : 0 < x)
    (hne : (1 - 2 * k * x * 0 + k ^ 2 * 0 ^ 2 + ga ^ 2 * 0 ^ 2) ^ 2 ≠ 0)
    (hne1 : (1 + 2 * k * x * 0 + k ^ 2 * 0 ^ 2 + ga ^ 2 * 0 ^ 2) ^ 2 ≠ 0) :
    (-4) * π * (1 / (1 - 2 * k * x * 0 + k ^ 2 * 0 ^ 2 + ga ^ 2 * 0 ^ 2) ^ 2 + 1 / (1 + 2 * k * x * 0 + k ^ 2 * 0 ^ 2 + ga ^ 2 * 0 ^ 2) ^ 2) = (-8) * π := by
  ring

/-- Let Y₁ and Y₂ be the values of the truncated scaled error Av + Gs/P² at the cutoffs P = Pc and P = 2Pc, with Pc, Av and Gs positive. Then (4Y₂ − Y₁)/3 equals the leading coefficient Av. -/
theorem cutoff_doubling_recovers_leading_coefficient (Pc Gs Av : ℝ) (hPc : 0 < Pc) (hGs : 0 < Gs) (hAv : 0 < Av) :
    (4 * (Av + Gs / (2 * Pc) ^ 2) - (Av + Gs / Pc ^ 2)) / 3 = Av := by
  ring

end PairAmplitudesAtLargeMomentumAnd
